# The energy derivative of the kink matrix of a finite Hermitian Hamiltonian is an overlap matrix

When I eliminate the passive orbitals of a finite Hermitian Hamiltonian, the energy derivative of the kink matrix that remains is the full overlap matrix of the kinked partial waves, with their passive parts included. How can that be, when the kink matrix carries only active indices? And does this small matrix still give me the energy levels of the whole system, and its Green function on the active orbitals?

## The energy dependence keeps the passive weight

Let $H$ be Hermitian, with blocks on active orbitals $A$ and passive orbitals $I$, and let $E$ be a real energy that is not an eigenvalue of $H_{II}$. Define the kink matrix $K$ and the kinked partial waves, which are the columns of $\varphi$, by

$$K(E)=E-H_{AA}-H_{AI}(E-H_{II})^{-1}H_{IA},\qquad
\varphi(E)=\begin{pmatrix}1\\(E-H_{II})^{-1}H_{IA}\end{pmatrix}.$$

Then $dK/dE=\varphi(E)^\dagger\varphi(E)$, and this matrix is positive definite. Moreover, $K(E)$ is invertible exactly when $E-H$ is, and then $K(E)^{-1}$ is the active block of $(E-H)^{-1}$.

The passive orbitals enter $K$ through the resolvent $(E-H_{II})^{-1}$. Differentiating it produces two resolvents, and Hermiticity assigns one to each of the two waves in the overlap.

For a finite one-electron Hamiltonian in an orthonormal basis, this justifies finding the levels that are not eigenvalues of $H_{II}$ from a small energy-dependent matrix, and normalising their states with its energy derivative, as in Löwdin downfolding with the energy dependence kept.

## From the residual to the overlap

Write $R(z)=(z-H_{II})^{-1}$ for a complex energy $z$ at which the inverse exists. The active rows of $(z-H)\varphi(z)$ are $z-H_{AA}-H_{AI}R(z)H_{IA}=K(z)$. The passive rows are $-H_{IA}+(z-H_{II})R(z)H_{IA}=0$. Hence

$$(z-H)\varphi(z)=\begin{pmatrix}K(z)\\0\end{pmatrix}.$$

The waves solve the Schrödinger equation on the passive orbitals, and $K$ is what is left over on the active ones.

**Levels.** If $H\psi=z\psi$, the passive rows give $\psi_I=R(z)H_{IA}\psi_A$, so $\psi=\varphi(z)\psi_A$. The residual equation then gives $K(z)\psi_A=0$. Conversely, if $K(z)\psi_A=0$ and $\psi=\varphi(z)\psi_A$, the same equation gives $(z-H)\psi=0$. For invertibility, factorise

$$z-H=\begin{pmatrix}1&-H_{AI}R(z)\\0&1\end{pmatrix}
\begin{pmatrix}K(z)&0\\0&z-H_{II}\end{pmatrix}
\begin{pmatrix}1&0\\-R(z)H_{IA}&1\end{pmatrix}.$$

The outer factors have determinant 1, so $\det(z-H)=\det(z-H_{II})\det K(z)$. The first factor on the right is nonzero, so $z-H$ and $K(z)$ are invertible together.

**Green function.** If $G(z)=(z-H)^{-1}$ exists, multiply the residual equation by it from the left. The active rows read $1=G_{AA}(z)K(z)$. Both matrices are square, so $K(z)G_{AA}(z)=1$ as well.

**Derivative.** For two allowed energies $z$ and $w$,

$$R(z)-R(w)=R(z)\big[(w-H_{II})-(z-H_{II})\big]R(w)=(w-z)R(z)R(w).$$

Inserting this in $K(z)-K(w)$ gives

$$K(z)-K(w)=(z-w)\big[1+H_{AI}R(z)R(w)H_{IA}\big].$$

Since $H_{AI}=H_{IA}^\dagger$ and $R(\bar z)^\dagger=R(z)$, the bracket is $\varphi(\bar z)^\dagger\varphi(w)$. Now take energies $x\ne z$, divide $K(x)-K(z)$ by $x-z$ and let $x\to z$. The resolvent is continuous at $z$, so $K'(z)=\varphi(\bar z)^\dagger\varphi(z)$. At real $z=E$ this is $\varphi(E)^\dagger\varphi(E)$.

**Positivity.** For a nonzero active vector $c$,

$$c^\dagger\varphi(E)^\dagger\varphi(E)c=\|c\|^2+\|R(E)H_{IA}c\|^2>0.$$

The columns of $\varphi$ have unit active coefficient, but in general not unit norm. If $K(E)c=0$ with $c\ne0$, a normalised eigenvector is therefore $\varphi(E)c/\sqrt{c^\dagger K'(E)c}$.

## What `kink_matrix_main` says

The index type `A ⊕ I` is the disjoint union of two finite sets of orbitals, which the comments call sites. `Sum.inl` labels the active ones and `Sum.inr` the passive ones. The blocks `toBlocks₁₁`, `toBlocks₁₂`, `toBlocks₂₁` and `toBlocks₂₂` are $H_{AA}$, $H_{AI}$, $H_{IA}$ and $H_{II}$. `shifted z M` is $z-M$, while `kink` and `phi` are $K$ and $\varphi$ at complex energy.

There are two hypotheses. `hH` says that $H$ is Hermitian. `h` says that $E-H_{II}$ is invertible: physically, $E$ is not a level of the passive system decoupled from the active one. The conclusion has four parts:

1. Each entry of $K$ has the corresponding entry of $\varphi(E)^\dagger\varphi(E)$ as its derivative at $E$. `HasDerivAt` is here a complex derivative, which includes the derivative along the real axis.
2. `PosDef` says that this overlap matrix is positive definite.
3. `IsUnit` expresses invertibility, and $K(E)$ has it if and only if $E-H$ does.
4. If $K(E)$ is invertible, its product with the active block of $(E-H)^{-1}$ is 1.

In muffin-tin theory the kinks are slope discontinuities of partial waves at sphere boundaries. Here the word means the residual on the active rows of a finite matrix. The continuum muffin-tin problem is infinite-dimensional, and the theorem does not cover it.

```lean
import Mathlib

open Matrix Filter Topology
open scoped ComplexOrder

namespace KinkMatrix

noncomputable section

variable {A I n : Type*} [Fintype A] [Fintype I] [Fintype n]
  [DecidableEq A] [DecidableEq I] [DecidableEq n]

/-- The matrix `z - M` of a Hamiltonian block `M` at complex energy `z`. -/
def shifted (z : ℂ) (M : Matrix n n ℂ) : Matrix n n ℂ := z • 1 - M

/-- The kink matrix `K(z) = z - H_AA - H_AI (z - H_II)⁻¹ H_IA`, for energies `z` at which
`z - H_II` is invertible. -/
def kink (H : Matrix (A ⊕ I) (A ⊕ I) ℂ) (z : ℂ) : Matrix A A ℂ :=
  shifted z H.toBlocks₁₁ - H.toBlocks₁₂ * (shifted z H.toBlocks₂₂)⁻¹ * H.toBlocks₂₁

/-- The kinked partial waves `φ(z)`: the unit matrix on the active sites, stacked over
`(z - H_II)⁻¹ H_IA` on the passive sites, for `z` at which `z - H_II` is invertible. -/
def phi (H : Matrix (A ⊕ I) (A ⊕ I) ℂ) (z : ℂ) : Matrix (A ⊕ I) A ℂ :=
  Matrix.fromRows (1 : Matrix A A ℂ) ((shifted z H.toBlocks₂₂)⁻¹ * H.toBlocks₂₁)

omit [Fintype A] [Fintype I] in
/-- The block form of `z - H` on active and passive sites. -/
theorem shifted_blocks (H : Matrix (A ⊕ I) (A ⊕ I) ℂ) (z : ℂ) :
    shifted z H = Matrix.fromBlocks (shifted z H.toBlocks₁₁) (-H.toBlocks₁₂)
      (-H.toBlocks₂₁) (shifted z H.toBlocks₂₂) := by
  ext (p | p) (q | q) <;>
    simp [shifted, Matrix.toBlocks₁₁, Matrix.toBlocks₁₂, Matrix.toBlocks₂₁,
      Matrix.toBlocks₂₂, Matrix.one_apply]

/-- If `z - H_II` is invertible, `z - H` applied to the kinked partial waves gives the kink
matrix on the active sites and zero on the passive sites. -/
theorem shifted_mul_phi (H : Matrix (A ⊕ I) (A ⊕ I) ℂ) (z : ℂ)
    (h : IsUnit (shifted z H.toBlocks₂₂)) :
    shifted z H * phi H z = Matrix.fromRows (kink H z) 0 := by
  have hd := (Matrix.isUnit_iff_isUnit_det _).mp h
  rw [shifted_blocks, phi, Matrix.fromBlocks_mul_fromRows,
    Matrix.mul_nonsing_inv_cancel_left _ _ hd]
  simp [kink, Matrix.mul_assoc, sub_eq_add_neg]

/-- If `z - H_II` is invertible, a vector `ψ` solves `H ψ = z ψ` exactly when its active part
is annihilated by the kink matrix and `ψ` is the superposition of kinked partial waves with
that active part as coefficients. -/
theorem schrodinger_iff (H : Matrix (A ⊕ I) (A ⊕ I) ℂ) (z : ℂ)
    (h : IsUnit (shifted z H.toBlocks₂₂)) (ψ : A ⊕ I → ℂ) :
    H *ᵥ ψ = z • ψ ↔
      kink H z *ᵥ (ψ ∘ Sum.inl) = 0 ∧ ψ = phi H z *ᵥ (ψ ∘ Sum.inl) := by
  have hd := (Matrix.isUnit_iff_isUnit_det _).mp h
  have key : ∀ c, shifted z H *ᵥ (phi H z *ᵥ c) = Sum.elim (kink H z *ᵥ c) 0 := by
    intro c
    rw [Matrix.mulVec_mulVec, shifted_mul_phi H z h, Matrix.fromRows_mulVec,
      Matrix.zero_mulVec]
  have hs : H *ᵥ ψ = z • ψ ↔ shifted z H *ᵥ ψ = 0 := by
    rw [shifted, Matrix.sub_mulVec, Matrix.smul_mulVec, Matrix.one_mulVec, sub_eq_zero]
    exact eq_comm
  rw [hs]
  constructor
  · intro h0
    -- the passive rows determine the passive part of `ψ`
    have h1 := h0
    rw [shifted_blocks, Matrix.fromBlocks_mulVec] at h1
    have h2 : (-H.toBlocks₂₁) *ᵥ (ψ ∘ Sum.inl)
        + shifted z H.toBlocks₂₂ *ᵥ (ψ ∘ Sum.inr) = 0 :=
      funext fun j => congrFun h1 (Sum.inr j)
    rw [Matrix.neg_mulVec, neg_add_eq_zero] at h2
    have hI : ((shifted z H.toBlocks₂₂)⁻¹ * H.toBlocks₂₁) *ᵥ (ψ ∘ Sum.inl)
        = ψ ∘ Sum.inr := by
      rw [← Matrix.mulVec_mulVec, h2, Matrix.mulVec_mulVec, Matrix.nonsing_inv_mul _ hd,
        Matrix.one_mulVec]
    have hψ : ψ = phi H z *ᵥ (ψ ∘ Sum.inl) := by
      rw [phi, Matrix.fromRows_mulVec, Matrix.one_mulVec, hI]
      exact (Sum.elim_comp_inl_inr ψ).symm
    have k := key (ψ ∘ Sum.inl)
    rw [← hψ, h0] at k
    exact ⟨funext fun j => (congrFun k (Sum.inl j)).symm, hψ⟩
  · rintro ⟨hK, hψ⟩
    rw [hψ, key, hK]
    ext (j | j) <;> rfl

/-- If `z - H_II` is invertible, the secular determinant factorises as
`det (z - H) = det (z - H_II) det K(z)`. -/
theorem det_shifted (H : Matrix (A ⊕ I) (A ⊕ I) ℂ) (z : ℂ)
    (h : IsUnit (shifted z H.toBlocks₂₂)) :
    (shifted z H).det = (shifted z H.toBlocks₂₂).det * (kink H z).det := by
  let : Invertible (shifted z H.toBlocks₂₂) :=
    Matrix.invertibleOfIsUnitDet _ ((Matrix.isUnit_iff_isUnit_det _).mp h)
  rw [shifted_blocks, Matrix.det_fromBlocks₂₂, Matrix.invOf_eq_nonsing_inv]
  simp only [kink, Matrix.neg_mul, Matrix.mul_neg, neg_neg]

/-- If `z - H_II` and `z - H` are invertible, the kink matrix is inverse to the active block
of the Green function `(z - H)⁻¹`. -/
theorem kink_mul_green (H : Matrix (A ⊕ I) (A ⊕ I) ℂ) (z : ℂ)
    (h : IsUnit (shifted z H.toBlocks₂₂)) (hz : IsUnit (shifted z H)) :
    kink H z * ((shifted z H)⁻¹).toBlocks₁₁ = 1 := by
  have hφ : phi H z =
      (shifted z H)⁻¹ * Matrix.fromRows (kink H z) (0 : Matrix I A ℂ) := by
    rw [← shifted_mul_phi H z h, Matrix.nonsing_inv_mul_cancel_left _ _
      ((Matrix.isUnit_iff_isUnit_det _).mp hz)]
  -- read off the active rows
  rw [mul_eq_one_comm]
  ext p q
  have e := congrFun (congrFun hφ (Sum.inl p)) q
  simp only [phi, Matrix.fromRows_apply_inl, Matrix.mul_apply, Fintype.sum_sum_type,
    Matrix.fromRows_apply_inr, Matrix.zero_apply, mul_zero, Finset.sum_const_zero,
    add_zero] at e
  rw [Matrix.mul_apply]
  exact e.symm

/-- For Hermitian `H`, the overlap of kinked partial waves at energies `z̄` and `w` is
`1 + H_AI (z - H_II)⁻¹ (w - H_II)⁻¹ H_IA`. -/
theorem phi_overlap {H : Matrix (A ⊕ I) (A ⊕ I) ℂ} (hH : H.IsHermitian) (z w : ℂ) :
    (phi H (star z))ᴴ * phi H w = 1 + H.toBlocks₁₂ *
      ((shifted z H.toBlocks₂₂)⁻¹ * (shifted w H.toBlocks₂₂)⁻¹) * H.toBlocks₂₁ := by
  have h12 : (H.toBlocks₂₁)ᴴ = H.toBlocks₁₂ := by
    ext p q
    exact hH.apply (Sum.inl p) (Sum.inr q)
  have h22 : (H.toBlocks₂₂)ᴴ = H.toBlocks₂₂ := by
    ext p q
    exact hH.apply (Sum.inr p) (Sum.inr q)
  have hS : (shifted (star z) H.toBlocks₂₂)ᴴ = shifted z H.toBlocks₂₂ := by
    simp only [shifted, Matrix.conjTranspose_sub, Matrix.conjTranspose_smul, star_star,
      Matrix.conjTranspose_one, h22]
  simp only [phi, Matrix.conjTranspose_fromRows_eq_fromCols_conjTranspose,
    Matrix.fromCols_mul_fromRows, Matrix.conjTranspose_mul, Matrix.conjTranspose_nonsing_inv,
    hS, h12, Matrix.conjTranspose_one, Matrix.mul_one, Matrix.mul_assoc]

/-- For Hermitian `H` and energies `z`, `w` at which `z - H_II` and `w - H_II` are invertible,
`K(z) - K(w) = (z - w) φ(z̄)ᴴ φ(w)`. -/
theorem kink_sub {H : Matrix (A ⊕ I) (A ⊕ I) ℂ} (hH : H.IsHermitian) (z w : ℂ)
    (hz : IsUnit (shifted z H.toBlocks₂₂)) (hw : IsUnit (shifted w H.toBlocks₂₂)) :
    kink H z - kink H w = (z - w) • ((phi H (star z))ᴴ * phi H w) := by
  have hz' := (Matrix.isUnit_iff_isUnit_det _).mp hz
  have hw' := (Matrix.isUnit_iff_isUnit_det _).mp hw
  -- resolvent identity on the passive sites
  have hr : (shifted z H.toBlocks₂₂)⁻¹ - (shifted w H.toBlocks₂₂)⁻¹ =
      (w - z) • ((shifted z H.toBlocks₂₂)⁻¹ * (shifted w H.toBlocks₂₂)⁻¹) := by
    have hd : shifted w H.toBlocks₂₂ - shifted z H.toBlocks₂₂ = (w - z) • 1 := by
      simp only [shifted]
      module
    calc _ = (shifted z H.toBlocks₂₂)⁻¹ * (shifted w H.toBlocks₂₂ - shifted z H.toBlocks₂₂)
          * (shifted w H.toBlocks₂₂)⁻¹ := by
          rw [Matrix.mul_sub, Matrix.sub_mul, Matrix.nonsing_inv_mul _ hz', Matrix.one_mul,
            Matrix.mul_assoc, Matrix.mul_nonsing_inv _ hw', Matrix.mul_one]
      _ = _ := by rw [hd, Matrix.mul_smul, Matrix.mul_one, Matrix.smul_mul]
  have e : kink H z - kink H w = (z - w) • 1 - H.toBlocks₁₂ *
      ((shifted z H.toBlocks₂₂)⁻¹ - (shifted w H.toBlocks₂₂)⁻¹) * H.toBlocks₂₁ := by
    simp only [kink, shifted, Matrix.mul_sub, Matrix.sub_mul, sub_smul]
    abel
  rw [e, hr, phi_overlap hH, Matrix.mul_smul, Matrix.smul_mul]
  module

/-- For Hermitian `H` and `z - H_II` invertible, each entry of the kink matrix has as energy
derivative at `z` the corresponding entry of `φ(z̄)ᴴ φ(z)`. -/
theorem kink_hasDerivAt {H : Matrix (A ⊕ I) (A ⊕ I) ℂ} (hH : H.IsHermitian) (z : ℂ)
    (h : IsUnit (shifted z H.toBlocks₂₂)) (p q : A) :
    HasDerivAt (fun x => kink H x p q) (((phi H (star z))ᴴ * phi H z) p q) z := by
  have hd := ((Matrix.isUnit_iff_isUnit_det _).mp h).ne_zero
  have hc : Continuous fun x : ℂ => shifted x H.toBlocks₂₂ :=
    (continuous_id.smul continuous_const).sub continuous_const
  have hG : ContinuousAt (fun x : ℂ => (shifted x H.toBlocks₂₂)⁻¹) z := by
    simp only [Matrix.inv_def, Ring.inverse_eq_inv']
    exact (hc.matrix_det.continuousAt.inv₀ hd).smul hc.matrix_adjugate.continuousAt
  have hM : Continuous fun X : Matrix I I ℂ =>
      H.toBlocks₁₂ * (X * (shifted z H.toBlocks₂₂)⁻¹) * H.toBlocks₂₁ :=
    (continuous_const.matrix_mul
      (continuous_id.matrix_mul continuous_const)).matrix_mul continuous_const
  have hF : Continuous fun X : Matrix I I ℂ => ((1 : Matrix A A ℂ) + H.toBlocks₁₂ *
      (X * (shifted z H.toBlocks₂₂)⁻¹) * H.toBlocks₂₁ : Matrix A A ℂ) p q := by
    simp only [Matrix.add_apply]
    exact (continuous_const_add ((1 : Matrix A A ℂ) p q)).comp (hM.matrix_elem p q)
  have hcont : ContinuousAt (fun x => ((phi H (star x))ᴴ * phi H z) p q) z := by
    simp only [phi_overlap hH]
    exact hF.continuousAt.comp hG
  have hne := hc.matrix_det.continuousAt.eventually_ne hd
  -- the difference quotient is exactly an overlap, which is continuous
  rw [hasDerivAt_iff_tendsto_slope]
  refine (hcont.tendsto.mono_left nhdsWithin_le_nhds).congr' ?_
  filter_upwards [self_mem_nhdsWithin, hne.filter_mono nhdsWithin_le_nhds] with x hx hxd
  have e := congrFun (congrFun (kink_sub hH x z
    ((Matrix.isUnit_iff_isUnit_det _).mpr (isUnit_iff_ne_zero.mpr hxd)) h) p) q
  rw [Matrix.sub_apply, Matrix.smul_apply, smul_eq_mul] at e
  simp only [slope_def_field]
  rw [e, mul_div_cancel_left₀ _ (sub_ne_zero.mpr hx)]

/-- Let `H` be Hermitian and `E` real with `E - H_II` invertible. Then the kink matrix has
energy derivative `φ(E)ᴴ φ(E)`, which is positive definite; `K(E)` is invertible exactly when
`E - H` is, and then its inverse is the active block of `(E - H)⁻¹`. -/
theorem kink_matrix_main {H : Matrix (A ⊕ I) (A ⊕ I) ℂ} (hH : H.IsHermitian) (E : ℝ)
    (h : IsUnit (shifted (E : ℂ) H.toBlocks₂₂)) :
    (∀ p q, HasDerivAt (fun x => kink H x p q) (((phi H E)ᴴ * phi H E) p q) (E : ℂ)) ∧
    ((phi H E)ᴴ * phi H E).PosDef ∧
    (IsUnit (kink H E) ↔ IsUnit (shifted (E : ℂ) H)) ∧
    (IsUnit (kink H E) → kink H E * ((shifted (E : ℂ) H)⁻¹).toBlocks₁₁ = 1) := by
  have hiff : IsUnit (kink H E) ↔ IsUnit (shifted (E : ℂ) H) := by
    rw [Matrix.isUnit_iff_isUnit_det, Matrix.isUnit_iff_isUnit_det, det_shifted H E h]
    exact ⟨fun hK => ((Matrix.isUnit_iff_isUnit_det _).mp h).mul hK,
      fun hP => (IsUnit.mul_iff.mp hP).2⟩
  refine ⟨fun p q => ?_, ?_, hiff, fun hK => kink_mul_green H E h (hiff.mp hK)⟩
  · have hs : star (E : ℂ) = E := Complex.conj_ofReal E
    have e := kink_hasDerivAt hH (E : ℂ) h p q
    rw [hs] at e
    exact e
  · -- the active part contributes the unit matrix, the passive part a Gram matrix
    have e : (phi H E)ᴴ * phi H E = 1 +
        ((shifted (E : ℂ) H.toBlocks₂₂)⁻¹ * H.toBlocks₂₁)ᴴ *
          ((shifted (E : ℂ) H.toBlocks₂₂)⁻¹ * H.toBlocks₂₁) := by
      simp only [phi, Matrix.conjTranspose_fromRows_eq_fromCols_conjTranspose,
        Matrix.fromCols_mul_fromRows, Matrix.conjTranspose_one, Matrix.mul_one]
    rw [e]
    exact Matrix.PosDef.one.add_posSemidef (Matrix.posSemidef_conjTranspose_mul_self _)

end

end KinkMatrix
```

```lean
#print axioms KinkMatrix.schrodinger_iff
#print axioms KinkMatrix.kink_matrix_main
```

```
'KinkMatrix.schrodinger_iff' depends on axioms: [propext, Classical.choice, Quot.sound]
'KinkMatrix.kink_matrix_main' depends on axioms: [propext, Classical.choice, Quot.sound]
```

## How the lemmas assemble the result

`shifted_blocks` writes $z-H$ in block form, and `shifted_mul_phi` multiplies it by $\varphi$ to obtain the residual equation. `schrodinger_iff` reads the passive rows of $(z-H)\psi=0$ to recover $\psi_I$, then uses the residual equation, stored as `key`, in both directions. `det_shifted` takes the determinant formula from Mathlib's Schur complement theorem `Matrix.det_fromBlocks₂₂`. `kink_mul_green` multiplies the residual equation by the Green function and reads off the active rows; `mul_eq_one_comm` exchanges the order of the two factors. None of these lemmas needs $H$ to be Hermitian.

Hermiticity enters in `phi_overlap`, which computes $\varphi(\bar z)^\dagger\varphi(w)$. In `kink_sub`, the intermediate statement `hr` is the resolvent identity, and the result is the finite-difference formula.

`kink_hasDerivAt` takes the limit. Continuity of the inverse comes from its expression as the adjugate divided by the determinant. Near $z$ the determinant of $x-H_{II}$ stays nonzero, so `kink_sub` applies there and the difference quotient equals an overlap entry, which is continuous in $x$.

The main theorem specialises to real $E$, where conjugation leaves the energy unchanged. It gets the equivalence of invertibility from the determinant product, and positivity from the sum of the unit matrix and a positive semidefinite Gram matrix.

## The same formula with a nonorthogonal basis

The finite-difference argument extends to a Hermitian positive definite basis overlap matrix $S$. Put $M(z)=zS-H$, assume $M_{II}(z)$ invertible at the energies used, and define

$$K=M_{AA}-M_{AI}M_{II}^{-1}M_{IA},\qquad
\varphi=\begin{pmatrix}1\\-M_{II}^{-1}M_{IA}\end{pmatrix}.$$

Again $M(w)\varphi(w)$ has active part $K(w)$ and passive part zero. Taking the adjoint of this relation at $\bar z$ shows that $\varphi(\bar z)^\dagger M(z)$ has active columns $K(z)$ and passive columns zero. Sandwiching $M(z)-M(w)=(z-w)S$ between the waves gives

$$K(z)-K(w)=(z-w)\,\varphi(\bar z)^\dagger S\,\varphi(w).$$

At real energy the limit is $K'(E)=\varphi(E)^\dagger S\varphi(E)$, which is again positive definite. This extension is derived here in ordinary mathematics; the Lean theorems treat $S=1$.
